import Mathlib

/-!
# Energy of a screened pair of charged ferroelectric domain walls

In an insulating ferroelectric, a thin head-to-head wall and a thin tail-to-tail wall, a distance L apart, bound a reversed domain. P is the magnitude of the spontaneous polarisation component along the wall normal, k the background permittivity (not the relative one), G the band gap as an energy and q the elementary charge. The head-to-head wall holds n electrons per unit area and the tail-to-tail wall equally many holes, all promoted across the gap and placed at the band edges at zero temperature. Fixed electrode charge keeps the outer domains free of field, so the field between the walls is (2P − qn)/k. Relative to a single domain without carriers, and without the bare wall energy, the pair's energy per unit area is taken as nG + (2P − qn)²L/(2k).
-/

open Real

namespace EnergyOfAScreenedPairOf

/-- The derivative of the pair's energy per area with respect to the wall separation L, at fixed carrier number n, equals the field energy density between the walls. -/
theorem energy_deriv_separation_eq_field_energy_density (P q k G L n : ℝ) (hP : 0 < P) (hq : 0 < q) (hk : 0 < k) (hG : 0 < G) (hL : 0 < L)
    (hn : 0 < n) :
    deriv (fun L ↦ n * G + (2 * P - q * n) ^ 2 * L / (2 * k)) L = k * ((2 * P - q * n) / k) ^ 2 / 2 := by
  have hder : HasDerivAt (fun L ↦ n * G + (2 * P - q * n) ^ 2 * L / (2 * k)) _ L :=
    (((hasDerivAt_id' _).const_mul ((2 * P - q * n) ^ 2)).div_const (2 * k)).const_add (n * G)
  rw [hder.deriv]
  field_simp

/-- The derivative of the pair's energy per area with respect to the carrier number n, at fixed separation L, equals the band gap minus q times the potential drop between the walls. -/
theorem energy_deriv_carrier_number_eq_gap_sub_potential_drop (P q k G L n : ℝ) (hP : 0 < P) (hq : 0 < q) (hk : 0 < k) (hG : 0 < G) (hL : 0 < L)
    (hn : 0 < n) :
    deriv (fun n ↦ n * G + (2 * P - q * n) ^ 2 * L / (2 * k)) n = G - q * L * (2 * P - q * n) / k := by
  have hder : HasDerivAt (fun n ↦ n * G + (2 * P - q * n) ^ 2 * L / (2 * k)) _ n :=
    ((hasDerivAt_id' _).mul_const G).fun_add ((((((hasDerivAt_id' _).const_mul q).const_sub (2 * P)).fun_pow 2).mul_const L).div_const (2 * k))
  rw [hder.deriv]
  ring

/-- With 2P/q − kG/(q²L) electrons per area on the head-to-head wall, the pair's energy per area is 2PG/q − kG²/(2q²L). -/
theorem wall_pair_energy_at_partial_screening (P q k G L : ℝ) (hP : 0 < P) (hq : 0 < q) (hk : 0 < k) (hG : 0 < G) (hL : 0 < L) :
    (2 * P / q - k * G / (q ^ 2 * L)) * G + (2 * P - q * (2 * P / q - k * G / (q ^ 2 * L))) ^ 2 * L / (2 * k) = 2 * P * G / q - k * G ^ 2 / (2 * q ^ 2 * L) := by
  field_simp
  ring

end EnergyOfAScreenedPairOf
